import Mathlib

/-!
# Ion-beam mixing and surface recession under a focused Ga⁺ beam

A Ga⁺ beam mills silicon evenly while collisions mix in the implanted Ga. Phi is the ion flux, N the number of atoms per volume, Y the net number of atoms lost per ion, FD the damage energy per ion and unit depth, Ed the displacement energy and r the root-mean-square jump length. Each atom jumps at the rate kjump, taken from the displacement count 2E/(5 Ed) for damage energy E. Isotropic jumps give the mixing coefficient Ds; vs is the speed of surface recession.

The second theorem takes ions stopping at the surface and unlimited mixing depth. There x is the depth in units of Ds/vs, and (Y/(Y + 1) + x) exp(−x) is the Ga deficit relative to the steady layer, integrated over eroded depth, in units of the steady surface Ga fraction times Ds/vs.
-/

open Real

namespace IonBeamMixingAndSurfaceRecession

/-- The ratio of the mixing coefficient to the recession speed, which is the decay length of the Ga tail, equals FD r²/(15 Y Ed). The ion flux and the atomic density cancel. -/
theorem mixing_coefficient_div_recession_speed (Y Phi N FD r Ed kjump Ds vs : ℝ) (hY : 0 < Y) (hPhi : 0 < Phi) (hN : 0 < N)
    (hFD : 0 < FD) (hr : 0 < r) (hEd : 0 < Ed) (ekjump : kjump = 2 * Phi * FD / (5 * N * Ed))
    (eDs : Ds = kjump * r ^ 2 / 6) (evs : vs = Y * Phi / N) :
    Ds / vs = FD * r ^ 2 / (15 * Y * Ed) := by
  subst evs eDs ekjump
  field_simp
  ring

/-- At the surface, the depth derivative of the integrated Ga deficit plus its value equals (1 + 1/Y) times its value. This is the balance between transport to the surface by mixing and drift and removal by ejection. -/
theorem integrated_deficit_satisfies_surface_condition (Y : ℝ) (hY : 0 < Y) :
    deriv (fun x ↦ (Y / (Y + 1) + x) * exp (-x)) 0 + (Y / (Y + 1) + 0) * exp (-0) = (1 + 1 / Y) * ((Y / (Y + 1) + 0) * exp (-0)) := by
  have hder : HasDerivAt (fun x ↦ (Y / (Y + 1) + x) * exp (-x)) _ 0 :=
    ((hasDerivAt_id' _).const_add (Y / (Y + 1))).fun_mul (hasDerivAt_id' _).fun_neg.exp
  rw [hder.deriv]
  field_simp
  ring

end IonBeamMixingAndSurfaceRecession
